import Mathlib

/-!
# Soret profile of vacancies and temperature around a hot filament

Vacancies in a solid move by diffusion and by thermal drift. Their flux is proportional to −[∇c + c·Q/(kT²)·∇T], with concentration c, temperature T, constant heat of transport Q and Boltzmann constant k. Where it vanishes, the two parts balance.

The first three theorems take the example temperature field Tf = 1 + x²·y + z, in chosen units, at positive Cartesian coordinates x, y, z. Here Qs is the heat of transport per vacancy, ks the Boltzmann constant, wf = exp(Qs/(ks·Tf)), A a positive constant and cf = A·wf the vacancy concentration.

The last theorem concerns a cylindrical shell around a hot filament, with constant thermal conductivity and no heat source. There x is the distance from the axis, and Ta and Tb are the temperatures at the filament radius ra and the outer radius rb. The temperature at x is Ta − (Ta − Tb)·ln(x/ra)/ln(rb/ra).
-/

open Real

namespace SoretProfileOfVacanciesAndTemperature

/-- In the example temperature field, the x-derivative of the vacancy concentration equals −cf·Qs/(ks·Tf²) times the x-derivative of the temperature. Diffusion and thermal drift therefore cancel along x. -/
theorem soret_profile_balances_thermal_drift_along_x (x y z ks A Qs Tf wf cf : ℝ) (hx : 0 < x) (hy : 0 < y) (hz : 0 < z) (hks : 0 < ks)
    (hA : 0 < A) (eTf : Tf = 1 + x ^ 2 * y + z) (ewf : wf = exp (Qs / (ks * Tf)))
    (ecf : cf = A * wf) :
    deriv (fun x ↦ A * exp (Qs / (ks * (1 + x ^ 2 * y + z)))) x = (-cf) * Qs / (ks * Tf ^ 2) * deriv (fun x ↦ 1 + x ^ 2 * y + z) x := by
  subst ecf ewf eTf
  have hder1 : HasDerivAt (fun x ↦ A * exp (Qs / (ks * (1 + x ^ 2 * y + z)))) _ x :=
    ((hasDerivAt_const _ Qs).fun_div ((((((hasDerivAt_id' _).fun_pow 2).mul_const y).const_add 1).add_const z).const_mul ks) (by positivity)).exp.const_mul A
  have hder2 : HasDerivAt (fun x ↦ 1 + x ^ 2 * y + z) _ x :=
    ((((hasDerivAt_id' _).fun_pow 2).mul_const y).const_add 1).add_const z
  rw [hder1.deriv, hder2.deriv]
  field_simp
  ring

/-- In the same field, the y-derivative of the vacancy concentration equals −cf·Qs/(ks·Tf²) times the y-derivative of the temperature. Diffusion and thermal drift therefore cancel along y. -/
theorem soret_profile_balances_thermal_drift_along_y (x y z ks A Qs Tf wf cf : ℝ) (hx : 0 < x) (hy : 0 < y) (hz : 0 < z) (hks : 0 < ks)
    (hA : 0 < A) (eTf : Tf = 1 + x ^ 2 * y + z) (ewf : wf = exp (Qs / (ks * Tf)))
    (ecf : cf = A * wf) :
    deriv (fun y ↦ A * exp (Qs / (ks * (1 + x ^ 2 * y + z)))) y = (-cf) * Qs / (ks * Tf ^ 2) * deriv (fun y ↦ 1 + x ^ 2 * y + z) y := by
  subst ecf ewf eTf
  have hder1 : HasDerivAt (fun y ↦ A * exp (Qs / (ks * (1 + x ^ 2 * y + z)))) _ y :=
    ((hasDerivAt_const _ Qs).fun_div (((((hasDerivAt_id' _).const_mul (x ^ 2)).const_add 1).add_const z).const_mul ks) (by positivity)).exp.const_mul A
  have hder2 : HasDerivAt (fun y ↦ 1 + x ^ 2 * y + z) _ y :=
    (((hasDerivAt_id' _).const_mul (x ^ 2)).const_add 1).add_const z
  rw [hder1.deriv, hder2.deriv]
  field_simp
  ring

/-- In the same field, the z-derivative of the vacancy concentration equals −cf·Qs/(ks·Tf²) times the z-derivative of the temperature. Diffusion and thermal drift therefore cancel along z. -/
theorem soret_profile_balances_thermal_drift_along_z (x y z ks A Qs Tf wf cf : ℝ) (hx : 0 < x) (hy : 0 < y) (hz : 0 < z) (hks : 0 < ks)
    (hA : 0 < A) (eTf : Tf = 1 + x ^ 2 * y + z) (ewf : wf = exp (Qs / (ks * Tf)))
    (ecf : cf = A * wf) :
    deriv (fun z ↦ A * exp (Qs / (ks * (1 + x ^ 2 * y + z)))) z = (-cf) * Qs / (ks * Tf ^ 2) * deriv (fun z ↦ 1 + x ^ 2 * y + z) z := by
  subst ecf ewf eTf
  have hder1 : HasDerivAt (fun z ↦ A * exp (Qs / (ks * (1 + x ^ 2 * y + z)))) _ z :=
    ((hasDerivAt_const _ Qs).fun_div (((hasDerivAt_id' _).const_add (1 + x ^ 2 * y)).const_mul ks) (by positivity)).exp.const_mul A
  have hder2 : HasDerivAt (fun z ↦ 1 + x ^ 2 * y + z) _ z :=
    (hasDerivAt_id' _).const_add (1 + x ^ 2 * y)
  rw [hder1.deriv, hder2.deriv]
  field_simp
  ring

/-- For the logarithmic temperature profile in the shell, the distance from the axis times the radial temperature derivative equals −(Ta − Tb)/ln(rb/ra). This value is the same at every distance. -/
theorem radius_times_temperature_gradient_in_shell (x Ta Tb ra rb : ℝ) (hx : 0 < x) (hTa : 0 < Ta) (hTb : 0 < Tb) (hra : 0 < ra)
    (hrb : 0 < rb) (hne : log (rb / ra) ≠ 0) :
    x * deriv (fun x ↦ Ta - (Ta - Tb) * log (x / ra) / log (rb / ra)) x = (-(Ta - Tb)) / log (rb / ra) := by
  have hder : HasDerivAt (fun x ↦ Ta - (Ta - Tb) * log (x / ra) / log (rb / ra)) _ x :=
    (((((hasDerivAt_id' _).div_const ra).log (by positivity)).const_mul (Ta - Tb)).div_const (log (rb / ra))).const_sub Ta
  rw [hder.deriv]
  field_simp

end SoretProfileOfVacanciesAndTemperature
